import Mathlib

/-!
# Derivative coupling near a pair of conical intersections in the fold normal form

Two electronic states have a real symmetric Hamiltonian H in a fixed orthonormal diabatic basis, depending on coordinates x and y. With D = (H₂₂ − H₁₁)/2 and V = H₁₂, the adiabatic gap is 2√(D² + V²). Where it is nonzero, the derivative coupling of the lower and upper adiabatic states is F = ⟨ψ₋|∇ψ₊⟩ = (D∇V − V∇D)/(2(D² + V²)). This formula is taken as given.

In the fold normal form, D and V are Dn = g·x and Vn = b·y² − mu. Here g = ∂D/∂x, b = ½ ∂²V/∂y², and the control parameter mu is −V at the origin. The hypotheses take g, b and mu positive, so two conical intersections lie at x = 0, y = ±√(mu/b). Fxn and Fyn are the x and y components of F. The factors 0 in the numerators stand for ∂V/∂x and ∂D/∂y.
-/

open Real

namespace DerivativeCouplingNearAPairOf

/-- In the fold normal form, away from the intersections, the x component of the derivative coupling is −g(b·y² − mu)/(2[g²x² + (b·y² − mu)²]). -/
theorem derivative_coupling_x_component (x y g b mu Dn Vn Fxn : ℝ) (hg : 0 < g) (hb : 0 < b) (hmu : 0 < mu)
    (hne : 2 * (Dn ^ 2 + Vn ^ 2) ≠ 0) (hne1 : 2 * (g ^ 2 * x ^ 2 + (b * y ^ 2 - mu) ^ 2) ≠ 0)
    (eDn : Dn = g * x) (eVn : Vn = b * y ^ 2 - mu)
    (eFxn : Fxn = (Dn * 0 - Vn * deriv (fun x ↦ g * x) x) / (2 * (Dn ^ 2 + Vn ^ 2))) :
    Fxn = (-g) * (b * y ^ 2 - mu) / (2 * (g ^ 2 * x ^ 2 + (b * y ^ 2 - mu) ^ 2)) := by
  subst eFxn eVn eDn
  have hder : HasDerivAt (fun x ↦ g * x) _ x :=
    (hasDerivAt_id' _).const_mul g
  rw [hder.deriv]
  ring

/-- In the fold normal form, away from the intersections, the y component of the derivative coupling is g·b·x·y/[g²x² + (b·y² − mu)²]. -/
theorem derivative_coupling_y_component (x y g b mu Dn Vn Fyn : ℝ) (hg : 0 < g) (hb : 0 < b) (hmu : 0 < mu)
    (hne : 2 * (Dn ^ 2 + Vn ^ 2) ≠ 0) (hne1 : g ^ 2 * x ^ 2 + (b * y ^ 2 - mu) ^ 2 ≠ 0)
    (eDn : Dn = g * x) (eVn : Vn = b * y ^ 2 - mu)
    (eFyn : Fyn = (Dn * deriv (fun y ↦ b * y ^ 2 - mu) y - Vn * 0) / (2 * (Dn ^ 2 + Vn ^ 2))) :
    Fyn = g * b * x * y / (g ^ 2 * x ^ 2 + (b * y ^ 2 - mu) ^ 2) := by
  subst eFyn eVn eDn
  have hder : HasDerivAt (fun y ↦ b * y ^ 2 - mu) _ y :=
    (((hasDerivAt_id' _).fun_pow 2).const_mul b).sub_const mu
  rw [hder.deriv]
  field_simp
  ring

/-- For mu > 0, on the line y = 0 midway between the two intersections, the x component of the derivative coupling is the Lorentzian g·mu/(2(g²x² + mu²)). -/
theorem derivative_coupling_lorentzian_between_cones (x g b mu : ℝ) (hg : 0 < g) (hb : 0 < b) (hmu : 0 < mu)
    (hne : 2 * ((g * x) ^ 2 + (b * 0 ^ 2 - mu) ^ 2) ≠ 0)
    (hne1 : 2 * (g ^ 2 * x ^ 2 + mu ^ 2) ≠ 0) :
    (g * x * 0 - (b * 0 ^ 2 - mu) * deriv (fun x ↦ g * x) x) / (2 * ((g * x) ^ 2 + (b * 0 ^ 2 - mu) ^ 2)) = g * mu / (2 * (g ^ 2 * x ^ 2 + mu ^ 2)) := by
  have hder : HasDerivAt (fun x ↦ g * x) _ x :=
    (hasDerivAt_id' _).const_mul g
  rw [hder.deriv]
  ring

end DerivativeCouplingNearAPairOf
